import Mathlib

/-!
# Surface energy and line tension of a gas void in a liquid-filled gap

A circular gas void in a liquid touches both flat, parallel walls of a gap of height H. The contact lines on both walls have radius r, g is the surface tension, and t is the contact angle in radians, measured through the liquid and obeying Young's equation. The meniscus bulges into the liquid with a fixed profile. S is the arc length of this profile from wall to wall, and A is the area between the profile and the straight line joining its ends. The capillary pressure is 2 g cos t / H. The line tension is g S minus the capillary pressure times A. For the circular-arc profile that meets both walls at angle t, S/H = (π − 2t)/(2 cos t) and A/H² = (π/2 − t − sin t cos t)/(4 cos² t), and the line tension is given in units of g H.
-/

open Real

namespace SurfaceEnergyAndLineTensionOf

/-- The radius-dependent part of the surface energy (dry walls plus meniscus) equals the capillary pressure times the radius-dependent part of the void volume, plus the contact-line circumference 2πr times the line tension. -/
theorem surface_energy_eq_capillary_pressure_mul_volume_add_line_tension (r g H S A t : ℝ) (hr : 0 < r) (hg : 0 < g) (hH : 0 < H) (hS : 0 < S) (hA : 0 < A)
    (ht : 0 < t) :
    2 * π * r ^ 2 * g * cos t + 2 * π * r * g * S = 2 * g * cos t / H * (π * r ^ 2 * H + 2 * π * r * A) + 2 * π * r * (g * S - 2 * g * cos t * A / H) := by
  field_simp
  ring

/-- For the circular-arc profile, the line tension in units of surface tension times gap height is (π/2 − t + sin t cos t)/(2 cos t). -/
theorem line_tension_of_circular_arc_meniscus (t : ℝ) (ht : 0 < t) (hne : 2 * cos t ≠ 0) (hne1 : 4 * (cos t) ^ 2 ≠ 0) :
    (π - 2 * t) / (2 * cos t) - 2 * cos t * (π / 2 - t - sin t * cos t) / (4 * (cos t) ^ 2) = (π / 2 - t + sin t * cos t) / (2 * cos t) := by
  field_simp
  ring

end SurfaceEnergyAndLineTensionOf
